import Mathlib

/-!
# Field, carrier density and voltage in the middle region of a p-i-n diode

The middle region of a forward-biased p-i-n diode is in a steady state, one-dimensional and quasi-neutral. Electrons and holes have constant mobilities a and b, obey the Einstein relations and do not recombine in the end regions.

n and p are the electron and hole densities, G their common gradient along the current, Ef the electric field and th the thermal voltage k_BT/q0, with q0 the elementary charge. The region has width w, carrier lifetime t, current density Js and donor density Ns.

For the density profile, n = p and Ns = 0. y is the position from the centre, and u the half-width, both divided by the ambipolar diffusion length L; B = (a − b)/(a + b). The density is in units of Js·t/(2·q0·L).

For the voltage with doping, the hole density is nearly uniform and equals Js·t/(q0·w).
-/

open Real

namespace FieldCarrierDensityAndVoltageIn

/-- Dividing the electron and hole currents (per elementary charge) by their mobilities, adding them and dividing by the total carrier density gives the electric field. The diffusion terms cancel. -/
theorem field_from_currents_over_mobilities (a b n p Ef th G : ℝ) (ha : 0 < a) (hb : 0 < b) (hn : 0 < n) (hp : 0 < p) (hEf : 0 < Ef)
    (hth : 0 < th) (hG : 0 < G) :
    ((a * n * Ef + a * th * G) / a + (b * p * Ef - b * th * G) / b) / (n + p) = Ef := by
  field_simp
  ring

/-- At the n⁺ end, y = u, the scaled density profile cosh y / sinh u − B sinh y / cosh u has the slope 1 − B with respect to y. -/
theorem scaled_density_slope_at_n_end (u B : ℝ) (hu : 0 < u) (hB : 0 < B) :
    deriv (fun y ↦ cosh y / sinh u - B * sinh y / cosh u) u = 1 - B := by
  have hder : HasDerivAt (fun y ↦ cosh y / sinh u - B * sinh y / cosh u) _ u :=
    ((hasDerivAt_id' _).cosh.div_const (sinh u)).fun_sub (((hasDerivAt_id' _).sinh.const_mul B).div_const (cosh u))
  rw [hder.deriv]
  field_simp

/-- The voltage across the doped middle region equals the voltage without doping, w²(a + b)/(4abt), divided by 1 + q0·w·Ns/(2·t·Js). -/
theorem doped_voltage_eq_undoped_voltage_div (a b w t Js Ns q0 : ℝ) (ha : 0 < a) (hb : 0 < b) (hw : 0 < w) (ht : 0 < t) (hJs : 0 < Js)
    (hNs : 0 < Ns) (hq0 : 0 < q0) :
    w * Js / (2 * q0 * (2 * Js * t / (q0 * w) + Ns)) * (1 / a + 1 / b) = w ^ 2 * (a + b) / (4 * a * b * t) / (1 + q0 * w * Ns / (2 * t * Js)) := by
  field_simp
  ring

end FieldCarrierDensityAndVoltageIn
